import Mathlib

/-!
# Uniform versus vortex polarisation in a ferroelectric nanorod

A long cylinder of radius a stands in vacuum without free charge. Its transverse polarisation has magnitude p; b is its relative background permittivity and e0 the vacuum permittivity. For uniform polarisation, with r the distance from the axis and th the angle from the polarisation, the potential is A·r·cos(th) inside and A·a²·cos(th)/r outside, where A = p/(e0(1 + b)).

A vortex has no electric field but costs gradient energy, with density (g/2)|∇P|² for polarisation P, outside a charge-free core of radius rc whose energy is set to zero. With the length lam = √(g·e0·(1 + b)), the ratio of vortex energy to uniform-state energy is ρ = 2·lam²·ln(a/rc)/a². For x = a/rc > 1, the vortex has the lower energy when h(x) = x²/(2 ln x) exceeds lam²/rc². In the theorems, log is the natural logarithm.
-/

open Real

namespace UniformVersusVortexPolarisationInA

/-- For the potentials of the uniformly polarised rod, the radial electric displacement just outside the surface r = a equals the one just inside, which includes the polarisation term p·cos(th). -/
theorem normal_displacement_continuous_at_surface (a p e0 b th : ℝ) (ha : 0 < a) (hp : 0 < p) (he0 : 0 < e0) (hb : 0 < b) :
    (-e0) * deriv (fun r ↦ p / (e0 * (1 + b)) * a ^ 2 * cos th / r) a = p * cos th - e0 * b * deriv (fun r ↦ p / (e0 * (1 + b)) * r * cos th) a := by
  have hder1 : HasDerivAt (fun r ↦ p / (e0 * (1 + b)) * a ^ 2 * cos th / r) _ a :=
    (hasDerivAt_const _ (p / (e0 * (1 + b)) * a ^ 2 * cos th)).fun_div (hasDerivAt_id' _) (by positivity)
  have hder2 : HasDerivAt (fun r ↦ p / (e0 * (1 + b)) * r * cos th) _ a :=
    ((hasDerivAt_id' _).const_mul (p / (e0 * (1 + b)))).mul_const (cos th)
  rw [hder1.deriv, hder2.deriv]
  field_simp
  ring

/-- For x > 0 with ln x ≠ 0, the crossover function h(x) = x²/(2 ln x) has derivative x(2 ln x − 1)/(2(ln x)²). -/
theorem deriv_crossover_function (x : ℝ) (hx : 0 < x) (hne : 2 * log x ≠ 0) (hne1 : 2 * (log x) ^ 2 ≠ 0) :
    deriv (fun x ↦ x ^ 2 / (2 * log x)) x = x * (2 * log x - 1) / (2 * (log x) ^ 2) := by
  have hder : HasDerivAt (fun x ↦ x ^ 2 / (2 * log x)) _ x :=
    ((hasDerivAt_id' _).fun_pow 2).fun_div (((hasDerivAt_id' _).log (by positivity)).const_mul 2) hne
  rw [hder.deriv]
  field_simp
  ring

/-- At fixed lam and rc, and for ln(a/rc) ≠ 0, the logarithmic derivative of the vortex-to-uniform energy ratio with respect to the rod radius is a·d(ln ρ)/da = 1/ln(a/rc) − 2. -/
theorem log_deriv_energy_ratio_wrt_radius (a rc lam : ℝ) (ha : 0 < a) (hrc : 0 < rc) (hlam : 0 < lam) (hne : log (a / rc) ≠ 0) :
    a * deriv (fun a ↦ log (2 * lam ^ 2 * log (a / rc) / a ^ 2)) a = 1 / log (a / rc) - 2 := by
  have hder : HasDerivAt (fun a ↦ log (2 * lam ^ 2 * log (a / rc) / a ^ 2)) _ a :=
    (((((hasDerivAt_id' _).div_const rc).log (by positivity)).const_mul (2 * lam ^ 2)).fun_div ((hasDerivAt_id' _).fun_pow 2) (by positivity)).log (by positivity)
  rw [hder.deriv]
  field_simp
  ring

end UniformVersusVortexPolarisationInA
